import Mathlib

/-!
# Liquidus, T0 line and solute partitioning in the freezing of a binary alloy

A crystal grows from a binary melt at temperature T; the host obeys Raoult's law, the solute Henry's law. The host has melting temperature Ts and constant melting enthalpy ΔH; R is the gas constant, and aa = (ΔH/R)(1/T − 1/Ts). Concentrations are solute mole fractions. kk is the partition coefficient (crystal over liquid concentration at the interface), ks < 1 its constant equilibrium value, and CLs the liquidus concentration.

Crystal and liquid of equal concentration x have equal molar Gibbs energy at T0, where 1/T0 = 1/Ts + ms·x/(Ts²(1 − x)) with ms = R·Ts²·ln(1/ks)/ΔH.

In the dilute limit, partitioning adds RT·w(kk) per mole of crystallised solute to the Gibbs energy change of growth, where w(kk) = 1/kk − 1 + ln kk. The kinetic law kk = (ks + u)/(1 + u) is assumed, u being the interface speed divided by a constant speed.
-/

open Real

namespace LiquidusTLineAndSolutePartitioning

/-- The liquidus concentration CLs = (exp(aa) − 1)/(exp(aa) − ks) and the solidus concentration ks·CLs satisfy the equilibrium condition of the host: its mole fraction in the crystal divided by that in the liquid equals exp(aa). -/
theorem liquidus_satisfies_host_equilibrium (ks aa CLs : ℝ) (hks : 0 < ks) (haa : 0 < aa) (hne : exp aa - ks ≠ 0)
    (hne1 : 1 - CLs ≠ 0) (eCLs : CLs = (exp aa - 1) / (exp aa - ks)) :
    (1 - ks * CLs) / (1 - CLs) = exp aa := by
  subst eCLs
  grind

/-- For a positive partition coefficient kk, the partitioning term w(kk) = 1/kk − 1 + ln kk has the derivative (kk − 1)/kk² with respect to kk. -/
theorem partitioning_term_deriv_wrt_partition_coefficient (kk : ℝ) (hkk : 0 < kk) :
    deriv (fun kk ↦ 1 / kk - 1 + log kk) kk = (kk - 1) / kk ^ 2 := by
  have hder : HasDerivAt (fun kk ↦ 1 / kk - 1 + log kk) _ kk :=
    (((hasDerivAt_const _ 1).fun_div (hasDerivAt_id' _) (by positivity)).sub_const 1).fun_add ((hasDerivAt_id' _).log (by positivity))
  rw [hder.deriv]
  field_simp
  ring

/-- With the kinetic law kk = (ks + u)/(1 + u), the derivative of the partitioning term w with respect to the reduced interface speed u is −(1 − ks)²/((1 + u)(ks + u)²) for u > 0. -/
theorem partitioning_term_deriv_wrt_reduced_speed (ks u : ℝ) (hks : 0 < ks) (hu : 0 < u) :
    deriv (fun u ↦ 1 / ((ks + u) / (1 + u)) - 1 + log ((ks + u) / (1 + u))) u = (-(1 - ks) ^ 2) / ((1 + u) * (ks + u) ^ 2) := by
  have hder : HasDerivAt (fun u ↦ 1 / ((ks + u) / (1 + u)) - 1 + log ((ks + u) / (1 + u))) _ u :=
    (((hasDerivAt_const _ 1).fun_div (((hasDerivAt_id' _).const_add ks).fun_div ((hasDerivAt_id' _).const_add 1) (by positivity)) (by positivity)).sub_const 1).fun_add ((((hasDerivAt_id' _).const_add ks).fun_div ((hasDerivAt_id' _).const_add 1) (by positivity)).log (by positivity))
  rw [hder.deriv]
  field_simp
  ring

end LiquidusTLineAndSolutePartitioning
